import Mathlib

/-!
# Fluorescence of a two-level atom under bichromatic driving: steps in the correction for finite Γ/δ

A two-level atom, damped only by decay at rate Γ, is driven at ω₀±δ (ω₀ its resonance) by two fields, each of Rabi frequency Ω. The rotating-wave approximation and periodic steady state are assumed. Here x = δt, es = Γ/δ, bs = 2Ω/δ, and ts or th is the angle bs·sin x. The Bloch components are vv = ⟨σy⟩ and ww = ⟨σz⟩, with x-derivatives vdot and wdot. In axes rotated through this angle they become (Vl, Wl); to first order in es, Vl = es·VV and Wl = w0s+es·WW. The fluctuation correlations of σ₊ with σy and σz are ia/2 and ib/2, starting at zero delay from a = 1+ww−vv² and b = −vv(1+ww). In the rotated axes this starting vector is (A, B). Finally, rr = W/V, where (V, W) are the rotated components of a free transient.
-/

open Real

namespace FluorescenceOfATwoLevelAtom

/-- The first rotated component of the correlations' starting vector, A = a·cos ts + b·sin ts, equals cos ts + Wl − vv·Vl. -/
theorem rotated_starting_vector_first_component (x vv ww bs ts Vl Wl : ℝ) (hbs : 0 < bs) (ets : ts = bs * sin x)
    (eVl : Vl = vv * cos ts + ww * sin ts) (eWl : Wl = (-vv) * sin ts + ww * cos ts) :
    (1 + ww - vv ^ 2) * cos ts - vv * (1 + ww) * sin ts = cos ts + Wl - vv * Vl := by
  subst eWl eVl ets
  ring

/-- The second rotated component of the correlations' starting vector, B = −a·sin ts + b·cos ts, equals −sin ts − Vl − vv·Wl. -/
theorem rotated_starting_vector_second_component (x vv ww bs ts Vl Wl : ℝ) (hbs : 0 < bs) (ets : ts = bs * sin x)
    (eVl : Vl = vv * cos ts + ww * sin ts) (eWl : Wl = (-vv) * sin ts + ww * cos ts) :
    (-(1 + ww - vv ^ 2)) * sin ts - vv * (1 + ww) * cos ts = (-sin ts) - Vl - vv * Wl := by
  subst eWl eVl ets
  ring

/-- With Vl = es·VV, Wl = w0s + es·WW and vv = Vl·cos th − Wl·sin th, the derivative of A = cos th + Wl − vv·Vl with respect to es at es = 0 is WW + w0s·VV·sin th. -/
theorem starting_vector_first_component_first_order_coefficient (th VV WW w0s : ℝ) :
    deriv (fun es ↦ cos th + (w0s + es * WW) - (es * VV * cos th - (w0s + es * WW) * sin th) * (es * VV)) 0 = WW + w0s * VV * sin th := by
  have hder : HasDerivAt (fun es ↦ cos th + (w0s + es * WW) - (es * VV * cos th - (w0s + es * WW) * sin th) * (es * VV)) _ 0 :=
    ((((hasDerivAt_id' _).mul_const WW).const_add w0s).const_add (cos th)).fun_sub (((((hasDerivAt_id' _).mul_const VV).mul_const (cos th)).fun_sub ((((hasDerivAt_id' _).mul_const WW).const_add w0s).mul_const (sin th))).fun_mul ((hasDerivAt_id' _).mul_const VV))
  rw [hder.deriv]
  ring

/-- With Vl = es·VV, Wl = w0s + es·WW and vv = Vl·cos th − Wl·sin th, the derivative of B = −sin th − Vl − vv·Wl with respect to es at es = 0 is −VV·(1 + w0s·cos th) + 2·w0s·WW·sin th. -/
theorem starting_vector_second_component_first_order_coefficient (th VV WW w0s : ℝ) :
    deriv (fun es ↦ (-sin th) - es * VV - (es * VV * cos th - (w0s + es * WW) * sin th) * (w0s + es * WW)) 0 = (-VV) * (1 + w0s * cos th) + 2 * w0s * WW * sin th := by
  have hder : HasDerivAt (fun es ↦ (-sin th) - es * VV - (es * VV * cos th - (w0s + es * WW) * sin th) * (w0s + es * WW)) _ 0 :=
    (((hasDerivAt_id' _).mul_const VV).const_sub (-sin th)).fun_sub (((((hasDerivAt_id' _).mul_const VV).mul_const (cos th)).fun_sub ((((hasDerivAt_id' _).mul_const WW).const_add w0s).mul_const (sin th))).fun_mul (((hasDerivAt_id' _).mul_const WW).const_add w0s))
  rw [hder.deriv]
  ring

/-- The expression W′/V − rr·V′/V for the x-derivative of rr, with V′ and W′ written out from the rotated Bloch equations without source terms, equals −(es/4)·[(1 − rr²)·sin(2·th) + 2·rr·cos(2·th)]. -/
theorem transient_ratio_rate_has_riccati_form (th rr es : ℝ) (hes : 0 < es) :
    (-es) * (sin (2 * th) + (3 + cos (2 * th)) * rr) / 4 + rr * es * (3 - cos (2 * th) + sin (2 * th) * rr) / 4 = (-es) * ((1 - rr ^ 2) * sin (2 * th) + 2 * rr * cos (2 * th)) / 4 := by
  ring

/-- When vdot and wdot obey the Bloch equations, −es·(1 + ww)/2 − es·a/2 − bs·b·cos x equals wdot − vv·vdot. The left side is the expression whose period average gives 4/δ times the slope of the inelastic dipole correlation at zero delay. -/
theorem initial_correlation_slope_in_terms_of_bloch_derivatives (x vv ww es bs vdot wdot : ℝ) (hes : 0 < es) (hbs : 0 < bs)
    (evdot : vdot = (-es) * vv / 2 - bs * ww * cos x)
    (ewdot : wdot = bs * vv * cos x - es * (ww + 1)) :
    (-es) * (1 + ww) / 2 - es * (1 + ww - vv ^ 2) / 2 + bs * cos x * vv * (1 + ww) = wdot - vv * vdot := by
  subst ewdot evdot
  ring

end FluorescenceOfATwoLevelAtom
